import Mathlib

/-!
# Radiation between facing strips: the distance to an edge and grey walls as a single zone

Two infinitely long, directly opposed parallel strips (boards or fins) exchange radiation across a transparent gap of size q. The position x runs across one strip from its edge, so √(x² + q²) is the cross-sectional distance to the corresponding edge of the facing strip.

The walls are opaque, diffuse, grey and isothermal, with emissivity em and reflectivity 1 − em. They are treated as one zone of uniform radiosity J (emitted plus reflected power per area). Of the radiation leaving them, the fraction ph goes directly to the openings, which face black surroundings, and 1 − ph returns to the walls. The radiosity deficit is u = (E − J)/(E − E₀), where E and E₀ are the black-body emissive powers at the temperatures of the walls and the surroundings. The zone balance, taken as a premise, is u = (1 − em)(ph + (1 − ph)u).
-/

open Real

namespace RadiationBetweenFacingStripsTheDistance

/-- For positive x and q, the derivative with respect to x of the distance √(x² + q²) to the edge of the facing strip is x/√(x² + q²). -/
theorem deriv_distance_to_opposite_edge (x q : ℝ) (hx : 0 < x) (hq : 0 < q) :
    deriv (fun x ↦ √(x ^ 2 + q ^ 2)) x = x / √(x ^ 2 + q ^ 2) := by
  have hder : HasDerivAt (fun x ↦ √(x ^ 2 + q ^ 2)) _ x :=
    (((hasDerivAt_id' _).fun_pow 2).add_const (q ^ 2)).sqrt (by positivity)
  rw [hder.deriv]
  ring

/-- For positive em and ph and a nonzero denominator, the deficit u = (1 − em)·ph/(em + (1 − em)·ph) satisfies the single-zone balance (1 − em)(ph + (1 − ph)u) = u. -/
theorem single_zone_deficit_satisfies_balance (em ph : ℝ) (hem : 0 < em) (hph : 0 < ph) (hne : em + (1 - em) * ph ≠ 0) :
    (1 - em) * (ph + (1 - ph) * (1 - em) * ph / (em + (1 - em) * ph)) = (1 - em) * ph / (em + (1 - em) * ph) := by
  field_simp
  ring

/-- For positive em and ph and nonzero denominators, two expressions for the fraction of the emitted power that finally escapes are equal: ph/(1 − (1 − em)(1 − ph)), the closed form of the geometric series over reflections, and ph/(em + (1 − em)·ph). -/
theorem escape_fraction_closed_forms_agree (em ph : ℝ) (hem : 0 < em) (hph : 0 < ph) (hne : 1 - (1 - em) * (1 - ph) ≠ 0)
    (hne1 : em + (1 - em) * ph ≠ 0) :
    ph / (1 - (1 - em) * (1 - ph)) = ph / (em + (1 - em) * ph) := by
  ring

end RadiationBetweenFacingStripsTheDistance
